import Mathlib

/-!
# Straight-line fit of resistivity against Lorentzian width

The Kubo-Greenwood conductivity of a model amorphous tungsten film is computed with each delta function replaced by a Lorentzian of half-width η. The premise is a Drude-like unbroadened response with dc conductivity σ₀ and lifetime τ. The broadened dc resistivity ρ then obeys σ₀ρ = 1 + ητ/ħ.

Take four widths η = kh, with k = 1, 2, 3, 4 and h = 0.05 eV. The symbol t is the positive dimensionless ratio hτ/ħ, so the scaled resistivities σ₀ρ obeying this law exactly are 1 + kt. An equal-weight least-squares line against k has as its slope the sum of the four values with coefficients (−3, −1, 1, 3)/10, and as its intercept their sum with coefficients (1, 1/2, 0, −1/2). The linear law and these coefficients are taken as given; the theorems evaluate the two sums.
-/

open Real

namespace StraightLineFitOfResistivityAgainst

/-- The scaled resistivities 1 + t, 1 + 2t, 1 + 3t, 1 + 4t, summed with the slope coefficients (−3, −1, 1, 3)/10, give t, the lifetime in units of ħ/h. -/
theorem slope_coefficients_recover_scaled_lifetime (t : ℝ) (ht : 0 < t) :
    ((-3) * (1 + t) - (1 + 2 * t) + (1 + 3 * t) + 3 * (1 + 4 * t)) / 10 = t := by
  ring

/-- The scaled resistivities 1 + t, 1 + 2t, 1 + 4t at the first, second and fourth widths, summed with their intercept coefficients 1, 1/2, −1/2, give 1, the unbroadened resistivity in units of 1/σ₀. -/
theorem intercept_coefficients_recover_unbroadened_resistivity (t : ℝ) (ht : 0 < t) :
    1 + t + (1 + 2 * t) / 2 - (1 + 4 * t) / 2 = 1 := by
  ring

end StraightLineFitOfResistivityAgainst
